import Mathlib

/-!
# Suction under a tilted disc on a moving pad with slurry

A rigid disc of radius Rr, pivoted at height Hs above its face and loaded with pressure Ps, rests on a pad moving at speed Vs. The pad's asperities are linear springs (stiffness Ks per unit area, friction coefficient fs). Newtonian slurry of viscosity mv fills the gap. Thin-film flow without slip gives the velocity at height z as u(z) = Vs·(1 − z/hh) + Gp·z·(z − hh)/(2·mv), where hh is the local gap and Gp the pressure gradient along the motion. For central gap hc and tilt angle aa (leading edge down), the Reynolds equation gives, to lowest order in aa·Rr/hc, the central suction σ = 3·mv·Vs·aa·Rr²/(2·hc³). With slurry forces neglected, balancing the moments of friction and springs gives the tilt asym = 4·fs·Ps·Hs/(Ks·Rr²), and hc equals the resting gap. These formulas are taken as given; all parameters, including Gp, are assumed positive.
-/

open Real

namespace SuctionUnderATiltedDiscOn

/-- At the base of the pad, z = 0, the velocity profile u equals the pad speed Vs. -/
theorem slurry_velocity_at_pad_eq_pad_speed (hh mv Vs Gp : ℝ) (hhh : 0 < hh) (hmv : 0 < mv) (hVs : 0 < Vs) (hGp : 0 < Gp) :
    Vs * (1 - 0 / hh) + Gp * 0 * (0 - hh) / (2 * mv) = Vs := by
  ring

/-- At the face of the disc, z = hh, the velocity profile satisfies u(hh) + Vs = Vs, so the velocity there is zero. -/
theorem slurry_velocity_vanishes_at_disc_face (hh mv Vs Gp : ℝ) (hhh : 0 < hh) (hmv : 0 < mv) (hVs : 0 < Vs) (hGp : 0 < Gp) :
    Vs * (1 - hh / hh) + Gp * hh * (hh - hh) / (2 * mv) + Vs = Vs := by
  field_simp
  ring

/-- The viscous stress on the face of the disc, −mv·du/dz at z = hh, equals the drag term mv·Vs/hh minus the pressure-gradient term hh·Gp/2. -/
theorem viscous_stress_on_disc_face (hh mv Vs Gp : ℝ) (hhh : 0 < hh) (hmv : 0 < mv) (hVs : 0 < Vs) (hGp : 0 < Gp) :
    (-mv) * deriv (fun z ↦ Vs * (1 - z / hh) + Gp * z * (z - hh) / (2 * mv)) hh = mv * Vs / hh - hh * Gp / 2 := by
  have hder : HasDerivAt (fun z ↦ Vs * (1 - z / hh) + Gp * z * (z - hh) / (2 * mv)) _ hh :=
    ((((hasDerivAt_id' _).div_const hh).const_sub 1).const_mul Vs).fun_add ((((hasDerivAt_id' _).const_mul Gp).fun_mul ((hasDerivAt_id' _).sub_const hh)).div_const (2 * mv))
  rw [hder.deriv]
  field_simp
  ring

/-- The stress scale (hc/2)·σ/Rr, formed with the pressure-gradient scale σ/Rr, divided by the drag stress mv·Vs/hc equals 3/4 of aa·Rr/hc, the dip of the leading edge relative to the central gap. -/
theorem ratio_of_pressure_stress_scale_to_drag_stress (mv Vs Rr aa hc : ℝ) (hmv : 0 < mv) (hVs : 0 < Vs) (hRr : 0 < Rr) (haa : 0 < aa)
    (hhc : 0 < hc) :
    hc / 2 * (3 * mv * Vs * aa * Rr ^ 2 / (2 * hc ^ 3)) / Rr / (mv * Vs / hc) = 3 * (aa * Rr / hc) / 4 := by
  field_simp
  ring

/-- At the friction-induced tilt asym, the leading-order central suction σ equals 6·mv·Vs·fs·Ps·Hs/(Ks·hc³), in which the radius Rr of the disc does not appear. -/
theorem leading_order_central_suction_independent_of_radius (mv Vs Rr hc Ks Ps Hs fs asym : ℝ) (hmv : 0 < mv) (hVs : 0 < Vs) (hRr : 0 < Rr)
    (hhc : 0 < hc) (hKs : 0 < Ks) (hPs : 0 < Ps) (hHs : 0 < Hs) (hfs : 0 < fs)
    (easym : asym = 4 * fs * Ps * Hs / (Ks * Rr ^ 2)) :
    3 * mv * Vs * asym * Rr ^ 2 / (2 * hc ^ 3) = 6 * mv * Vs * fs * Ps * Hs / (Ks * hc ^ 3) := by
  subst easym
  field_simp
  ring

end SuctionUnderATiltedDiscOn
